import Mathlib

/-!
# Reactant depletion during ligand removal in atomic layer deposition

A dose of ammonia or hydrazine, of length t_d and supplied pressure p₀, removes surface ligands irreversibly: dθ/dt = −k·p·θ, with ligand fraction θ, rate constant k and local reactant pressure p. The reaction consumes the gas, and the gas residence time is neglected.

Symbols: th is θ; ss is t/t_d; kk is k·p₀·t_d; et is η, the molecules needed to clear the surface divided by those supplied; dd is D = η·k·p₀·t_d. With P = p/p₀, the rate law reads dθ/d(ss) = −kk·P·θ.

In a well-mixed chamber, P = 1/(1 + dd·th). For a cross-flow chamber, z is the distance from the inlet as a fraction of the channel length, and the profiles considered are θ = exp(kk·et·z)/N and P = exp(kk·ss)/N, where N = exp(kk·ss) + exp(kk·et·z) − 1 is assumed nonzero. All variables are positive.
-/

open Real

namespace ReactantDepletionDuringLigandRemovalIn

/-- In the well-mixed chamber, the derivative of ln(1/θ) + D·(1 − θ) with respect to θ, multiplied by the rate of change −kk·θ/(1 + D·θ) of the ligand fraction in scaled time, equals kk. -/
theorem well_mixed_integrated_rate_law_has_constant_rate (kk th dd : ℝ) (hkk : 0 < kk) (hth : 0 < th) (hdd : 0 < dd) :
    deriv (fun th ↦ log (1 / th) + dd * (1 - th)) th * ((-kk) * th / (1 + dd * th)) = kk := by
  have hder : HasDerivAt (fun th ↦ log (1 / th) + dd * (1 - th)) _ th :=
    (((hasDerivAt_const _ 1).fun_div (hasDerivAt_id' _) (by positivity)).log (by positivity)).fun_add (((hasDerivAt_id' _).const_sub 1).const_mul dd)
  rw [hder.deriv]
  field_simp
  ring

/-- At a fixed position z, the derivative of the cross-flow ligand profile θ with respect to the scaled time ss equals −kk·P·θ, as the first-order rate law requires. -/
theorem cross_flow_ligand_profile_obeys_rate_law (z ss kk et : ℝ) (hz : 0 < z) (hss : 0 < ss) (hkk : 0 < kk) (het : 0 < et)
    (hne : exp (kk * ss) + exp (kk * et * z) - 1 ≠ 0)
    (hne1 : (exp (kk * ss) + exp (kk * et * z) - 1) ^ 2 ≠ 0) :
    deriv (fun ss ↦ exp (kk * et * z) / (exp (kk * ss) + exp (kk * et * z) - 1)) ss = (-kk) * exp (kk * ss) * exp (kk * et * z) / (exp (kk * ss) + exp (kk * et * z) - 1) ^ 2 := by
  have hder : HasDerivAt (fun ss ↦ exp (kk * et * z) / (exp (kk * ss) + exp (kk * et * z) - 1)) _ ss :=
    (hasDerivAt_const _ (exp (kk * et * z))).fun_div ((((hasDerivAt_id' _).const_mul kk).exp.add_const (exp (kk * et * z))).sub_const 1) hne
  rw [hder.deriv]
  ring

/-- At a fixed scaled time ss, the derivative of the cross-flow pressure profile P with respect to the position z equals −kk·et·P·θ, which is −η times the local ligand removal rate kk·P·θ. -/
theorem cross_flow_pressure_gradient_proportional_to_removal_rate (z ss kk et : ℝ) (hz : 0 < z) (hss : 0 < ss) (hkk : 0 < kk) (het : 0 < et)
    (hne : exp (kk * ss) + exp (kk * et * z) - 1 ≠ 0)
    (hne1 : (exp (kk * ss) + exp (kk * et * z) - 1) ^ 2 ≠ 0) :
    deriv (fun z ↦ exp (kk * ss) / (exp (kk * ss) + exp (kk * et * z) - 1)) z = (-kk) * et * exp (kk * ss) * exp (kk * et * z) / (exp (kk * ss) + exp (kk * et * z) - 1) ^ 2 := by
  have hder : HasDerivAt (fun z ↦ exp (kk * ss) / (exp (kk * ss) + exp (kk * et * z) - 1)) _ z :=
    (hasDerivAt_const _ (exp (kk * ss))).fun_div ((((hasDerivAt_id' _).const_mul (kk * et)).exp.const_add (exp (kk * ss))).sub_const 1) hne
  rw [hder.deriv]
  ring

end ReactantDepletionDuringLigandRemovalIn
